import Mathlib

/-!
# Hydrogen order of germanium growth from germane

Germanium grows from germane, which reacts irreversibly on two free neighbouring surface sites. Hydrogen atoms block sites, one per site and independently of each other. Temperature and germane pressure are fixed. x is the partial pressure of H₂, and a is the equilibrium constant for adsorption of one H₂ as two atoms. The order in hydrogen is the derivative of ln(growth rate) with respect to ln x.

In equilibrium with H₂, the growth rate is c / (1 + √(a x))², where c is the hydrogen-free growth rate.

In hydrogen_order_with_hydrogen_from_germane, germane also leaves its four hydrogen atoms on the surface, in a steady balance with H₂ adsorption and desorption. There y is the germane partial pressure, and c is twice the rate constant of the germane reaction divided by that of H₂ adsorption. The growth rate, up to a constant factor, is y / (1 + √(a (x + c y)))².
-/

open Real

namespace HydrogenOrderOfGermaniumGrowthFrom

/-- With surface hydrogen in equilibrium with H₂, the order of the growth rate in hydrogen is −√(a x) / (1 + √(a x)). This is minus the fraction of sites occupied by hydrogen. -/
theorem hydrogen_order_at_adsorption_equilibrium (x a c : ℝ) (hx : 0 < x) (ha : 0 < a) (hc : 0 < c) :
    x * deriv (fun x ↦ log (c / (1 + √(a * x)) ^ 2)) x = (-√(a * x)) / (1 + √(a * x)) := by
  have hder : HasDerivAt (fun x ↦ log (c / (1 + √(a * x)) ^ 2)) _ x :=
    ((hasDerivAt_const _ c).fun_div (((((hasDerivAt_id' _).const_mul a).sqrt (by positivity)).const_add 1).fun_pow 2) (by positivity)).log (by positivity)
  rw [hder.deriv]
  field_simp
  rw [Real.sq_sqrt (by positivity)]
  ring

/-- The derivative of the equilibrium order in hydrogen with respect to ln x is −√(a x) / (2 (1 + √(a x))²). This is minus half the product of the occupied and free site fractions. -/
theorem change_of_hydrogen_order_with_log_pressure (x a : ℝ) (hx : 0 < x) (ha : 0 < a) :
    x * deriv (fun x ↦ (-√(a * x)) / (1 + √(a * x))) x = (-√(a * x)) / (2 * (1 + √(a * x)) ^ 2) := by
  have hder : HasDerivAt (fun x ↦ (-√(a * x)) / (1 + √(a * x))) _ x :=
    (((hasDerivAt_id' _).const_mul a).sqrt (by positivity)).fun_neg.fun_div ((((hasDerivAt_id' _).const_mul a).sqrt (by positivity)).const_add 1) (by positivity)
  rw [hder.deriv]
  field_simp
  rw [Real.sq_sqrt (by positivity)]
  ring

/-- When germane also supplies surface hydrogen, the order of the growth rate in hydrogen is minus the occupied site fraction times x / (x + c y). -/
theorem hydrogen_order_with_hydrogen_from_germane (x y a c : ℝ) (hx : 0 < x) (hy : 0 < y) (ha : 0 < a) (hc : 0 < c) :
    x * deriv (fun x ↦ log (y / (1 + √(a * (x + c * y))) ^ 2)) x = (-√(a * (x + c * y))) / (1 + √(a * (x + c * y))) * x / (x + c * y) := by
  have hder : HasDerivAt (fun x ↦ log (y / (1 + √(a * (x + c * y))) ^ 2)) _ x :=
    ((hasDerivAt_const _ y).fun_div ((((((hasDerivAt_id' _).add_const (c * y)).const_mul a).sqrt (by positivity)).const_add 1).fun_pow 2) (by positivity)).log (by positivity)
  rw [hder.deriv]
  field_simp
  rw [Real.sq_sqrt (by positivity)]
  ring

end HydrogenOrderOfGermaniumGrowthFrom
